import Mathlib

/-!
# Glide shift and satellite reindexing in the superspace group Pnam(α00)0ss

A model of incommensurately modulated K₂SeO₄ is assumed to have the superspace group Pnam(α00)0ss, with modulation wave vector q = αa*. The symbol qa is α, the component of q along a*. A point has the fractional coordinate xx along a and the fourth superspace coordinate xf. Its section coordinate is t = xf − qa·xx, and physical space is the section t = 0. The a-glide normal to b carries the letter s, so it adds ½ to both xx and xf. A reflection (h, k, l, m) lies at ha* + kb* + lc* + mq. The symbol hh is the index h and mm is the satellite order m, so the component along a* is hh + mm·qa. Both theorems are algebraic identities for real numbers.
-/

open Real

namespace GlideShiftAndSatelliteReindexingIn

/-- Adding ½ to both xx and xf, as the a-glide does, shifts the section coordinate t = xf − qa·xx by (1 − qa)/2. -/
theorem a_glide_shifts_section_coordinate (qa xx xf : ℝ) :
    xf + 1 / 2 - qa * (xx + 1 / 2) = xf - qa * xx + (1 - qa) / 2 := by
  ring

/-- The component of a reflection along a* is unchanged when qa is replaced by 1 − qa, the index hh by hh + mm, and the satellite order mm by −mm. -/
theorem reindexing_preserves_a_star_component (hh mm qa : ℝ) :
    hh + mm * qa = hh + mm + (-mm) * (1 - qa) := by
  ring

end GlideShiftAndSatelliteReindexingIn
